import Mathlib

/-!
# Rayleigh number and susceptor temperature in a gas-filled reactor

A horizontal reactor holds an ideal gas between a hot susceptor below and a cooler ceiling above. The ceiling has the absolute temperature b, and the susceptor is hotter by D, so the mean film temperature is b + D/2. Gas properties are taken at this mean temperature. The heat capacity per unit mass is constant, and viscosity and thermal conductivity are both proportional to the mean film temperature to the power q, with q > 0 here. Pressure, gap height, gravity and b stay fixed while D varies. The Rayleigh number is then proportional to D/(b + D/2)^(3 + 2q), and its logarithm is log D − (3 + 2q)·log(b + D/2) up to a constant.
-/

open Real

namespace RayleighNumberAndSusceptorTemperatureIn

/-- The derivative of the logarithm of the Rayleigh number with respect to the temperature difference D is 2(b − (1 + q)D)/(D(2b + D)). -/
theorem deriv_log_rayleigh_wrt_temperature_difference (b D q : ℝ) (hb : 0 < b) (hD : 0 < D) (hq : 0 < q) :
    deriv (fun D ↦ log D - (3 + 2 * q) * log (b + D / 2)) D = 2 * (b - (1 + q) * D) / (D * (2 * b + D)) := by
  have hder : HasDerivAt (fun D ↦ log D - (3 + 2 * q) * log (b + D / 2)) _ D :=
    ((hasDerivAt_id' _).log (by positivity)).fun_sub (((((hasDerivAt_id' _).div_const 2).const_add b).log (by positivity)).const_mul (3 + 2 * q))
  rw [hder.deriv]
  field_simp
  ring

/-- If the mean film temperature is (3 + 2q)/(2 + 2q) times the ceiling temperature, the susceptor temperature is (2 + q)/(1 + q) times the ceiling temperature. -/
theorem susceptor_ratio_from_film_ratio (q : ℝ) (hq : 0 < q) :
    2 * (3 + 2 * q) / (2 + 2 * q) - 1 = (2 + q) / (1 + q) := by
  field_simp
  ring

end RayleighNumberAndSusceptorTemperatureIn
